import Mathlib

/-!
# Surface width and atomic descents in a growing film

A film grows on columns whose heights are counted in layers. Atoms land on all columns with equal probability. The squared width is the mean squared height minus the square of the mean height. The heights before an event are u, v and w; in a hop, the atom leaves the column of height u for that of height v. For three columns, var3 is the squared width.

Two columns differ by k layers. An atom landing on the higher one moves to the lower one with probability p, also written b; all other atoms stay where they land. In the stationary state, b/(1 + b) is the probability of level columns, pib that of difference 1, and rb the ratio of the probabilities of differences k + 1 and k for k ≥ 1.

In a wide film with two exposed levels, x is the fraction of columns carrying the growing layer.
-/

open Real

namespace SurfaceWidthAndAtomicDescentsIn

/-- When an atom hops from a column of height u to one of height v, the sum of the squared heights changes by −2 times the number of layers descended, u − v − 1. -/
theorem sum_of_squared_heights_change_in_hop (u v : ℝ) :
    (u - 1) ^ 2 + (v + 1) ^ 2 - u ^ 2 - v ^ 2 = (-2) * (u - v - 1) := by
  ring

/-- For three columns, the change of the squared width when an atom lands and stays, averaged over the three landing sites, is (1 − 1/3)/3, whatever the heights are. -/
theorem mean_squared_width_gain_per_arrival_three_columns (u v w var3 : ℝ) (evar3 : var3 = (u ^ 2 + v ^ 2 + w ^ 2) / 3 - ((u + v + w) / 3) ^ 2) :
    (((u + 1) ^ 2 + v ^ 2 + w ^ 2) / 3 - ((u + 1 + v + w) / 3) ^ 2 + ((u ^ 2 + (v + 1) ^ 2 + w ^ 2) / 3 - ((u + (v + 1) + w) / 3) ^ 2) + ((u ^ 2 + v ^ 2 + (w + 1) ^ 2) / 3 - ((u + v + (w + 1)) / 3) ^ 2)) / 3 - var3 = (1 - 1 / 3) / 3 := by
  subst evar3
  ring

/-- For two columns differing by k layers, the expected change of the squared width k²/4 per arrival equals (1 − 1/2 − 2φ)/2, where φ = pk/2 is the expected number of one-layer descents per arrival. -/
theorem two_column_squared_width_change_from_descents (k p : ℝ) (hk : 0 < k) (hp : 0 < p) :
    ((1 - p) / 2 * (k + 1) ^ 2 + (1 + p) / 2 * (k - 1) ^ 2 - k ^ 2) / 4 = (1 - 1 / 2 - 2 * (p * k / 2)) / 2 := by
  ring

/-- The probability of difference 1 times the chance (1 + b)/2 that the next arrival levels the columns equals the probability b/(1 + b) of level columns. -/
theorem flow_balance_between_level_and_difference_one (b pib : ℝ) (hb : 0 < b) (epib : pib = 2 * b / (1 + b) ^ 2) :
    pib * (1 + b) / 2 = b / (1 + b) := by
  subst epib
  field_simp

/-- The probability flowing into difference 1 per arrival, from level columns and from difference 2, adds up to the probability pib of difference 1 itself. -/
theorem difference_one_probability_is_stationary (b pib rb : ℝ) (hb : 0 < b) (epib : pib = 2 * b / (1 + b) ^ 2)
    (erb : rb = (1 - b) / (1 + b)) :
    b / (1 + b) + pib * rb * (1 + b) / 2 = pib := by
  subst erb epib
  field_simp
  ring

/-- With two exposed levels, the derivative of the squared width x(1 − x) with respect to the covered fraction x is 1 − 2x. -/
theorem two_level_squared_width_derivative_by_coverage (x : ℝ) (hx : 0 < x) :
    deriv (fun x ↦ x * (1 - x)) x = 1 - 2 * x := by
  have hder : HasDerivAt (fun x ↦ x * (1 - x)) _ x :=
    (hasDerivAt_id' _).fun_mul ((hasDerivAt_id' _).const_sub 1)
  rw [hder.deriv]
  ring

end SurfaceWidthAndAtomicDescentsIn
